import Mathlib

/-!
# Diffusion and WF₆ consumption over a wafer with varying reactive area

In tungsten chemical vapour deposition, WF₆ diffuses steadily through a stagnant gas layer of thickness d to a wafer at z = 0, where z is the height above the wafer. The concentration is held fixed at z = d. The true reactive area per projected wafer area is AA + AB·cos(qx), with x the position along the wafer, q the wavenumber of the pattern and AB much smaller than AA. Each unit of true area consumes WF₆ at the rate kk·c, where c is the local surface concentration and kk a constant velocity. DD is the transfer velocity D·q·coth(qd), with D the diffusion coefficient. To first order in AB, the surface concentration varies as cos(qx) with amplitude −kk·AB/(kk·AA + DD) relative to its mean.
-/

open Real

namespace DiffusionAndWfConsumptionOverA

/-- The depth profile sinh(q(d − z))/sinh(qd) of the concentration disturbance, which is scaled to 1 at the wafer, has the slope −q·coth(qd) there. -/
theorem depth_profile_slope_at_wafer (q d : ℝ) (hq : 0 < q) (hd : 0 < d) :
    deriv (fun z ↦ sinh (q * (d - z)) / sinh (q * d)) 0 = (-q) * cosh (q * d) / sinh (q * d) := by
  have hder : HasDerivAt (fun z ↦ sinh (q * (d - z)) / sinh (q * d)) _ 0 :=
    (((hasDerivAt_id' _).const_sub d).const_mul q).sinh.div_const (sinh (q * d))
  rw [hder.deriv]
  ring

/-- The relative amplitudes of reactive area and surface concentration add up to AB/AA times DD/(kk·AA + DD). This sum is the first-order relative amplitude of the WF₆ consumption per projected area. -/
theorem relative_consumption_amplitude_eq (kk DD AA AB : ℝ) (hkk : 0 < kk) (hDD : 0 < DD) (hAA : 0 < AA) (hAB : 0 < AB) :
    AB / AA - kk * AB / (kk * AA + DD) = AB / AA * DD / (kk * AA + DD) := by
  field_simp
  ring

end DiffusionAndWfConsumptionOverA
